import Mathlib

/-!
# Heat per symbol and per bit in multilevel signalling

A node of constant capacitance Cn is switched among r equally spaced voltage levels 0, d, …, (r−1)d, with total swing S = (r−1)d. Successive levels are independent and equally likely, and each transition settles fully, from voltage Vi to Vj. Switch-control and receiver energy are not counted. With a separate ideal supply for each level, able to deliver and take back charge, the mean heat per symbol is Cn·d²(r²−1)/12, and a symbol carries log₂ r bits. With a single supply at the top level and discharge to ground, it is Cn·d²(r−1)(r²−1)/(6r). These averages are taken as given. In the theorems r is a real number, x is the number of levels continued to real values, and log is the natural logarithm.
-/

open Real

namespace HeatPerSymbolAndPerBit

/-- In a transition from Vi to Vj, the energy Cn·Vj(Vj − Vi) delivered by the supply at Vj, minus the change Cn(Vj² − Vi²)/2 in stored energy, equals Cn(Vj − Vi)²/2. This difference is the heat of the transition. -/
theorem supplied_minus_stored_energy_eq_transition_heat (Cn Vi Vj : ℝ) (hCn : 0 < Cn) :
    Cn * Vj * (Vj - Vi) - Cn * (Vj ^ 2 - Vi ^ 2) / 2 = Cn * (Vj - Vi) ^ 2 / 2 := by
  ring

/-- In units of Cn·d², the mean heat per symbol with a single supply, (r − 1)(r² − 1)/(6r), equals 2 − 2/r times the value (r² − 1)/12 for separate supplies. -/
theorem single_supply_heat_eq_factor_mul_separate_supply_heat (r : ℝ) (hr : 0 < r) :
    (r - 1) * (r ^ 2 - 1) / (6 * r) = (2 - 2 / r) * (r ^ 2 - 1) / 12 := by
  field_simp
  ring

/-- With separate supplies and fixed spacing, the heat per bit in units of Cn·d² is ln 2·(x² − 1)/(12 ln x). For x > 0 and x ≠ 1, its derivative with respect to x is (ln 2/12)(2x² ln x − x² + 1)/(x(ln x)²). -/
theorem deriv_heat_per_bit_at_fixed_spacing (x : ℝ) (hx : 0 < x) (hne : 12 * log x ≠ 0) (hne1 : x * (log x) ^ 2 ≠ 0) :
    deriv (fun x ↦ log 2 * (x ^ 2 - 1) / (12 * log x)) x = log 2 / 12 * (2 * x ^ 2 * log x - x ^ 2 + 1) / (x * (log x) ^ 2) := by
  have hder : HasDerivAt (fun x ↦ log 2 * (x ^ 2 - 1) / (12 * log x)) _ x :=
    ((((hasDerivAt_id' _).fun_pow 2).sub_const 1).const_mul (log 2)).fun_div (((hasDerivAt_id' _).log (by positivity)).const_mul 12) hne
  rw [hder.deriv]
  field_simp
  ring

/-- With the spacing written as d = S/(r − 1), for r ≠ 1, the factor d²(r² − 1) in the mean heat equals S²(r + 1)/(r − 1). -/
theorem heat_factor_in_terms_of_swing (S r : ℝ) (hS : 0 < S) (hr : 0 < r) (hne : r - 1 ≠ 0) :
    (S / (r - 1)) ^ 2 * (r ^ 2 - 1) = S ^ 2 * (r + 1) / (r - 1) := by
  field_simp
  ring

end HeatPerSymbolAndPerBit
